import Mathlib

/-!
# Equal net growth at the mouth and floor of a via in pulse-reverse plating

A via is plated by forward (depositing) and reverse (dissolving) pulses; thickness changes are proportional to charge. The constants xf and xr are the floor-to-mouth ratios of deposition and dissolution, xq is the mouth's reverse-to-forward charge ratio, and xH is the mouth's forward-deposited thickness. Net thicknesses are xH(1−xq) at the mouth and xH(xf−xq·xr) at the floor. Their floor-to-mouth quotient is S, and q* = (1−xf)/(1−xr).

In a least-squares fit to xn runs at charge ratios qᵢ, with independent thickness errors of standard deviation σ, xH, xA, xB denote estimates of xH, xH·xf, xH·xr. Further, xm is the mean qᵢ, xU = Σ(1−qᵢ)², xV = Σ(qᵢ−xm)², and xk is σ times the chosen number of standard deviations. At a trial charge ratio xz, the fitted mouth-minus-floor lag has variance σ²v, where v = (1−xz)²/xU+1/xn+(xz−xm)²/xV. Finally, xo is an offset added to all floor readings.
-/

open Real

namespace EqualNetGrowthAtTheMouth

/-- At the charge ratio q* = (1−xf)/(1−xr), the floor-to-mouth net growth ratio S equals one, provided xr ≠ 1 and q* ≠ 1. -/
theorem growth_ratio_eq_one_at_balance (xf xr : ℝ) (hxf : 0 < xf) (hxr : 0 < xr) (hne : 1 - (1 - xf) / (1 - xr) ≠ 0)
    (hne1 : 1 - xr ≠ 0) :
    (xf - (1 - xf) / (1 - xr) * xr) / (1 - (1 - xf) / (1 - xr)) = 1 := by
  grind

/-- For xr ≠ 1, the fraction 1−q* of the forward deposit that survives at the mouth at the balance equals (xf−xr)/(1−xr). -/
theorem surviving_fraction_at_mouth_at_balance (xf xr : ℝ) (hxf : 0 < xf) (hxr : 0 < xr) (hne : 1 - xr ≠ 0) :
    1 - (1 - xf) / (1 - xr) = (xf - xr) / (1 - xr) := by
  field_simp
  ring

/-- For xr ≠ 1, the net floor thickness at the balance in units of the forward deposit at the mouth, xf−xr·q*, equals (xf−xr)/(1−xr). -/
theorem relative_floor_thickness_at_balance (xf xr : ℝ) (hxf : 0 < xf) (hxr : 0 < xr) (hne : 1 - xr ≠ 0) :
    xf - xr * (1 - xf) / (1 - xr) = (xf - xr) / (1 - xr) := by
  field_simp
  ring

/-- For xq ≠ 1, the net growth ratio S equals the dissolution ratio xr plus (xf−xr)/(1−xq). -/
theorem growth_ratio_eq_dissolution_ratio_add_gap_term (xf xr xq : ℝ) (hxf : 0 < xf) (hxr : 0 < xr) (hxq : 0 < xq) (hne : 1 - xq ≠ 0) :
    (xf - xq * xr) / (1 - xq) = xr + (xf - xr) / (1 - xq) := by
  field_simp
  ring

/-- For xq ≠ 1, the derivative of the net growth ratio S with respect to the charge ratio xq is (xf−xr)/(1−xq)². -/
theorem deriv_growth_ratio_wrt_charge_ratio (xf xr xq : ℝ) (hxf : 0 < xf) (hxr : 0 < xr) (hxq : 0 < xq) (hne : 1 - xq ≠ 0)
    (hne1 : (1 - xq) ^ 2 ≠ 0) :
    deriv (fun xq ↦ (xf - xq * xr) / (1 - xq)) xq = (xf - xr) / (1 - xq) ^ 2 := by
  have hder : HasDerivAt (fun xq ↦ (xf - xq * xr) / (1 - xq)) _ xq :=
    (((hasDerivAt_id' _).mul_const xr).const_sub xf).fun_div ((hasDerivAt_id' _).const_sub 1) hne
  rw [hder.deriv]
  ring

/-- At fixed xf and for xr ≠ 1, the derivative of the balancing charge ratio q* with respect to the dissolution ratio xr is q*/(1−xr). -/
theorem deriv_balance_ratio_wrt_dissolution_ratio (xf xr : ℝ) (hxf : 0 < xf) (hxr : 0 < xr) (hne : 1 - xr ≠ 0) :
    deriv (fun xr ↦ (1 - xf) / (1 - xr)) xr = (1 - xf) / (1 - xr) / (1 - xr) := by
  have hder : HasDerivAt (fun xr ↦ (1 - xf) / (1 - xr)) _ xr :=
    (hasDerivAt_const _ (1 - xf)).fun_div ((hasDerivAt_id' _).const_sub 1) hne
  rw [hder.deriv]
  field_simp
  ring

/-- The square of the fitted lag xH(1−xz)−xA+xB·xz, minus the threshold xk²v, equals p₂·xz² − 2p₁·xz + p₀. Here p₂ = (xH−xB)² − xk²(1/xU+1/xV), p₁ = (xH−xA)(xH−xB) − xk²(1/xU+xm/xV) and p₀ = (xH−xA)² − xk²(1/xU+1/xn+xm²/xV). -/
theorem squared_lag_sub_threshold_eq_quadratic (xH xA xB xk xU xV xn xz xm : ℝ) (hxH : 0 < xH) (hxA : 0 < xA) (hxB : 0 < xB)
    (hxk : 0 < xk) (hxU : 0 < xU) (hxV : 0 < xV) (hxn : 0 < xn) :
    (xH * (1 - xz) - xA + xB * xz) ^ 2 - xk ^ 2 * ((1 - xz) ^ 2 / xU + 1 / xn + (xz - xm) ^ 2 / xV) = ((xH - xB) ^ 2 - xk ^ 2 * (1 / xU + 1 / xV)) * xz ^ 2 - 2 * ((xH - xA) * (xH - xB) - xk ^ 2 * (1 / xU + xm / xV)) * xz + (xH - xA) ^ 2 - xk ^ 2 * (1 / xU + 1 / xn + xm ^ 2 / xV) := by
  ring

/-- For xr ≠ 1, the balancing charge ratio inferred from floor readings offset by xo, (xH−xH·xf−xo)/(xH−xH·xr), has the derivative −1/(xH(1−xr)) with respect to xo. -/
theorem deriv_inferred_balance_ratio_wrt_floor_offset (xf xr xH xo : ℝ) (hxf : 0 < xf) (hxr : 0 < xr) (hxH : 0 < xH) (hne : xH - xH * xr ≠ 0)
    (hne1 : xH * (1 - xr) ≠ 0) :
    deriv (fun xo ↦ (xH - xH * xf - xo) / (xH - xH * xr)) xo = (-1) / (xH * (1 - xr)) := by
  have hder : HasDerivAt (fun xo ↦ (xH - xH * xf - xo) / (xH - xH * xr)) _ xo :=
    ((hasDerivAt_id' _).const_sub (xH - xH * xf)).div_const (xH - xH * xr)
  rw [hder.deriv]
  ring

/-- At the balance q*, the derivative of the net growth ratio S with respect to the charge ratio is (1−xr)/y, where y = (xf−xr)/(1−xr) is the surviving fraction, provided xr ≠ 1 and y ≠ 0. -/
theorem slope_of_growth_ratio_at_balance (xf xr : ℝ) (hxf : 0 < xf) (hxr : 0 < xr) (hne : 1 - (1 - xf) / (1 - xr) ≠ 0)
    (hne1 : 1 - xr ≠ 0) (hne2 : (xf - xr) / (1 - xr) ≠ 0) :
    deriv (fun xq ↦ (xf - xq * xr) / (1 - xq)) ((1 - xf) / (1 - xr)) = (1 - xr) / ((xf - xr) / (1 - xr)) := by
  have hder : HasDerivAt (fun xq ↦ (xf - xq * xr) / (1 - xq)) _ ((1 - xf) / (1 - xr)) :=
    (((hasDerivAt_id' _).mul_const xr).const_sub xf).fun_div ((hasDerivAt_id' _).const_sub 1) (by positivity)
  rw [hder.deriv]
  grind

end EqualNetGrowthAtTheMouth
